import Mathlib

/-!
# Group delay, dwell time and self-interference for a rectangular barrier

A nonrelativistic particle of mass m and energy E meets a rectangular barrier of height V₀ > E > 0 and width L. Its wave number outside is k = √(2mE)/ħ, its speed v = ħk/m, and the decay constant inside is q = √(2m(V₀−E))/ħ. Abbreviations: K2 = k² + q², Sh = sinh(qL), Ch = cosh(qL), Nn = 4k²q² + K2²·Sh².

For a wave ψ of unit incident amplitude, the dwell time is τ_D = (1/v)∫|ψ|²dx over the barrier. The self-interference term is τ_I = −ħ·Im(r)/(2E), with r the reflection amplitude at the entrance. The transmission group delay is τ_T = ħ·dφ/dE, with φ the transmitted phase at the exit relative to the incident phase at the entrance.

The theorems use the lengths lD = v·τ_D, lI = v·τ_I and lT = v·τ_T, whose closed forms are taken as hypotheses.
-/

open Real

namespace GroupDelayDwellTimeAndSelf

/-- For the rectangular barrier, the closed forms of the dwell time and the self-interference term add up to that of the transmission group delay, each multiplied by the speed v. -/
theorem dwell_plus_interference_eq_group_delay (k q L Ch K2 Sh Nn lD lI lT : ℝ) (hk : 0 < k) (hq : 0 < q) (hL : 0 < L)
    (eCh : Ch = cosh (q * L)) (eK2 : K2 = k ^ 2 + q ^ 2) (eSh : Sh = sinh (q * L))
    (eNn : Nn = 4 * k ^ 2 * q ^ 2 + K2 ^ 2 * Sh ^ 2)
    (elD : lD = 2 * k ^ 2 * (K2 * Sh * Ch + (q ^ 2 - k ^ 2) * q * L) / (q * Nn))
    (elI : lI = 2 * q * K2 * Sh * Ch / Nn)
    (elT : lT = 2 * (K2 ^ 2 * Sh * Ch + k ^ 2 * (q ^ 2 - k ^ 2) * q * L) / (q * Nn)) :
    lD + lI = lT := by
  subst elT elI elD eNn eSh eK2 eCh
  field_simp
  ring

/-- The closed forms give the ratio of the dwell time to the self-interference term as lD/lI = (k²/q²)·[1 + (q² − k²)qL/((k² + q²)·sinh(qL)·cosh(qL))]. -/
theorem dwell_to_interference_ratio (k q L Ch K2 Sh Nn lD lI : ℝ) (hk : 0 < k) (hq : 0 < q) (hL : 0 < L)
    (eCh : Ch = cosh (q * L)) (eK2 : K2 = k ^ 2 + q ^ 2) (eSh : Sh = sinh (q * L))
    (eNn : Nn = 4 * k ^ 2 * q ^ 2 + K2 ^ 2 * Sh ^ 2)
    (elD : lD = 2 * k ^ 2 * (K2 * Sh * Ch + (q ^ 2 - k ^ 2) * q * L) / (q * Nn))
    (elI : lI = 2 * q * K2 * Sh * Ch / Nn) :
    lD / lI = k ^ 2 / q ^ 2 * (1 + (q ^ 2 - k ^ 2) * q * L / (K2 * Sh * Ch)) := by
  subst elI elD eNn eSh eK2 eCh
  field_simp

end GroupDelayDwellTimeAndSelf
